import Mathlib

/-!
# Threshold for electron–hole pair creation by a conduction electron

A conduction electron creates an electron–hole pair across a gap g between two parabolic bands with extrema at zero momentum. Momentum and band energy are conserved without phonons. The electron mass is mc, the hole mass mv, r = mv/mc, and Mtot = 2·mc + mv. The incoming electron has momentum p (one dimension) and kinetic energy x; d1 and d2 are the final electrons' momenta minus mc·p/Mtot. The threshold, where all three final carriers share one velocity, is g·Mtot/(mc + mv).

On a ring, mode n has kinetic energy n²ε for an electron and n²ε/r for a hole. For equal masses, u is the mode number shared by two final carriers. In the equal-mass channel 3 → 1+1+1, x = 9ε, and the states before and after pair creation have energies 8ε − g and 2ε.
-/

open Real

namespace ThresholdForElectronHolePairCreation

/-- When the incoming mode n = 3u + 1 is split into the final modes u + 1, u and u, their squares sum to (n² + 2)/3. -/
theorem sum_of_squared_modes_for_three_u_plus_one (u : ℝ) (hu : 0 < u) :
    (u + 1) ^ 2 + 2 * u ^ 2 = ((3 * u + 1) ^ 2 + 2) / 3 := by
  ring

/-- When the incoming mode n = 3u − 1 is split into the final modes u − 1, u and u, their squares sum to (n² + 2)/3. -/
theorem sum_of_squared_modes_for_three_u_minus_one (u : ℝ) (hu : 0 < u) :
    (u - 1) ^ 2 + 2 * u ^ 2 = ((3 * u - 1) ^ 2 + 2) / 3 := by
  ring

/-- With ε = x/9, the energy 8ε − g before pair creation minus the energy 2ε after it equals (2/3)·(x − 3g/2). -/
theorem detuning_eq_two_thirds_of_excess_over_three_halves_gap (x g : ℝ) (hx : 0 < x) (hg : 0 < g) :
    8 * (x / 9) - g - 2 * (x / 9) = 2 / 3 * (x - 3 * g / 2) := by
  ring

/-- In one dimension, let two electrons and a hole of total momentum p deviate by d1, d2 and −(d1 + d2) from their momenta at the common velocity p/Mtot. Their total kinetic energy is the centre-of-mass term p²/(2·Mtot) plus the kinetic energies of these three deviations. -/
theorem kinetic_energy_splits_into_centre_of_mass_and_relative_parts (mc mv p d1 d2 Mtot : ℝ) (hmc : 0 < mc) (hmv : 0 < mv) (hp : 0 < p)
    (eMtot : Mtot = 2 * mc + mv) :
    (mc * p / Mtot + d1) ^ 2 / (2 * mc) + (mc * p / Mtot + d2) ^ 2 / (2 * mc) + (mv * p / Mtot - d1 - d2) ^ 2 / (2 * mv) = p ^ 2 / (2 * Mtot) + d1 ^ 2 / (2 * mc) + d2 ^ 2 / (2 * mc) + (d1 + d2) ^ 2 / (2 * mv) := by
  subst eMtot
  field_simp
  ring

/-- The resonance energy of the ring channel (2 + r) → 1 + 1 + r in units of the gap, (2 + r)²/((2 + r)² − (2 + r)), equals the threshold-to-gap ratio (2·mc + mv)/(mc + mv) at hole mass mv = r·mc. -/
theorem ring_resonance_ratio_eq_threshold_ratio (mc r : ℝ) (hmc : 0 < mc) (hr : 0 < r) (hne : (2 + r) ^ 2 - (2 + r) ≠ 0) :
    (2 + r) ^ 2 / ((2 + r) ^ 2 - (2 + r)) = (2 * mc + r * mc) / (mc + r * mc) := by
  grind

/-- For positive electron and hole masses, the threshold-to-gap ratio (2·mc + mv)/(mc + mv) equals 1 + mc/(mc + mv). -/
theorem threshold_ratio_eq_one_plus_electron_mass_fraction (mc mv : ℝ) (hmc : 0 < mc) (hmv : 0 < mv) :
    (2 * mc + mv) / (mc + mv) = 1 + mc / (mc + mv) := by
  field_simp
  ring

end ThresholdForElectronHolePairCreation
